import Mathlib

/-!
# Composition and elastic energy of a binary alloy layer clamped to a wafer

A cubic A–B alloy forms a coherent (001) layer on a rigid wafer, with unloaded top surface and linear elasticity. The B fraction x is controlled by mu = μ_B − μ_A.

For ideal mixing, b = 1/kT, de is the energy of replacing A by B, and xid is the mean B fraction.

c11 and c12 are the stiffnesses, ua the in-plane strain, and M = c11 + c12 − 2·c12²/c11 the biaxial modulus. With a natural lattice parameter linear in x, clamping adds L·(x − z)² to the free energy per site. Here z is the composition matching the wafer and L = Mvη², with v the volume per site and η the misfit per unit composition. A phase's stress-free free energy is modelled as k1·(x − p1)²/2, with minimum at p1 and curvature k1. All parameters, including mu and ua, are taken positive.
-/

open Real

namespace CompositionAndElasticEnergyOfA

/-- For ideal mixing, let xid be 1/b times the derivative with respect to mu of ln(1 + exp(b·(mu − de))), the logarithm of the partition function of one site. Then the ratio of B to A, xid/(1 − xid), equals exp(b·(mu − de)). -/
theorem ideal_mixing_ratio_eq_boltzmann_factor (b mu de xid : ℝ) (hb : 0 < b) (hmu : 0 < mu) (hde : 0 < de) (hne : 1 - xid ≠ 0)
    (exid : xid = deriv (fun mu ↦ log (1 + exp (b * (mu - de)))) mu / b) :
    xid / (1 - xid) = exp (b * (mu - de)) := by
  subst exid
  have hder : HasDerivAt (fun mu ↦ log (1 + exp (b * (mu - de)))) _ mu :=
    ((((hasDerivAt_id' _).sub_const de).const_mul b).exp.const_add 1).log (by positivity)
  rw [hder.deriv]
  field_simp
  ring

/-- With strain ua in both in-plane directions and the normal strain −2·c12·ua/c11 of an unloaded top surface, the elastic energy per volume of a cubic crystal equals M·ua², where M = c11 + c12 − 2·c12²/c11. -/
theorem clamped_elastic_energy_eq_biaxial_modulus_mul_strain_sq (c11 c12 ua : ℝ) (hc11 : 0 < c11) (hc12 : 0 < c12) (hua : 0 < ua) :
    c11 * (2 * ua ^ 2 + ((-2) * c12 * ua / c11) ^ 2) / 2 + c12 * (ua ^ 2 + 2 * ua * ((-2) * c12 * ua / c11)) = (c11 + c12 - 2 * c12 ^ 2 / c11) * ua ^ 2 := by
  field_simp
  ring

/-- At the composition y1 = (k1·p1 + mu + 2·L·z)/(k1 + 2·L), the derivative with respect to x of the clamped free energy k1·(x − p1)²/2 + L·(x − z)² equals the chemical potential difference mu. -/
theorem clamped_parabolic_free_energy_slope_eq_mu (z p1 mu L k1 y1 : ℝ) (hz : 0 < z) (hp1 : 0 < p1) (hmu : 0 < mu) (hL : 0 < L)
    (hk1 : 0 < k1) (ey1 : y1 = (k1 * p1 + mu + 2 * L * z) / (k1 + 2 * L)) :
    deriv (fun x ↦ k1 * (x - p1) ^ 2 / 2 + L * (x - z) ^ 2) y1 = mu := by
  subst ey1
  have hder : HasDerivAt (fun x ↦ k1 * (x - p1) ^ 2 / 2 + L * (x - z) ^ 2) _ ((k1 * p1 + mu + 2 * L * z) / (k1 + 2 * L)) :=
    (((((hasDerivAt_id' _).sub_const p1).fun_pow 2).const_mul k1).div_const 2).fun_add ((((hasDerivAt_id' _).sub_const z).fun_pow 2).const_mul L)
  rw [hder.deriv]
  grind

/-- The susceptibility of the clamped parabolic phase, the derivative of its composition (k1·p1 + mu + 2·L·z)/(k1 + 2·L) with respect to mu, equals χ⁰/(1 + 2·L·χ⁰), where χ⁰ = 1/k1 is the stress-free susceptibility. -/
theorem clamped_susceptibility_of_parabolic_phase (z p1 mu L k1 : ℝ) (hz : 0 < z) (hp1 : 0 < p1) (hmu : 0 < mu) (hL : 0 < L) (hk1 : 0 < k1) :
    deriv (fun mu ↦ (k1 * p1 + mu + 2 * L * z) / (k1 + 2 * L)) mu = 1 / k1 / (1 + 2 * L / k1) := by
  have hder : HasDerivAt (fun mu ↦ (k1 * p1 + mu + 2 * L * z) / (k1 + 2 * L)) _ mu :=
    (((hasDerivAt_id' _).const_add (k1 * p1)).add_const (2 * L * z)).div_const (k1 + 2 * L)
  rw [hder.deriv]
  field_simp

end CompositionAndElasticEnergyOfA
